import Mathlib

/-!
# Relative sensitivities of reciprocal mass-transfer velocities in InP growth

InP grows from InCl, P₄ and H₂, releasing HCl, with transport through a gas film. InCl and P₄ share one mass-transfer velocity, whose reciprocal is xs; HCl and H₂ share another, whose reciprocal is ys. Two feeds, 1 and 2, give the linear equations a1·xs + b1·ys = k1 and a2·xs + b2·ys = k2. For each feed, a1 or a2 is 1/p(InCl) + 1/(16 p(P₄)), and b1 or b2 is 1/p(HCl) + 1/(4 p(H₂)), with bulk partial pressures p during growth. The value k1 or k2 is (s − Δ)/(RTJ), where s is the log supersaturation of the bulk gas, Δ a fixed correction for the nonlinear dependence of s on J, R the gas constant, T the temperature and J the molar flux of InP into the solid.
-/

open Real

namespace RelativeSensitivitiesOfReciprocalMassTransfer

/-- The relative sensitivity of the reciprocal velocity of InCl and P₄ to the value k1 of feed 1, (k1/xs) ∂xs/∂k1, is k1·b2/(k1·b2 − k2·b1). -/
theorem relative_sensitivity_of_xs_to_k1 (k1 k2 a1 a2 b1 b2 xs : ℝ) (hk1 : 0 < k1) (hk2 : 0 < k2) (ha1 : 0 < a1) (ha2 : 0 < a2)
    (hb1 : 0 < b1) (hb2 : 0 < b2) (hne : a1 * b2 - a2 * b1 ≠ 0) (hne1 : xs ≠ 0)
    (hne2 : k1 * b2 - k2 * b1 ≠ 0) (exs : xs = (k1 * b2 - k2 * b1) / (a1 * b2 - a2 * b1)) :
    k1 * deriv (fun k1 ↦ (k1 * b2 - k2 * b1) / (a1 * b2 - a2 * b1)) k1 / xs = k1 * b2 / (k1 * b2 - k2 * b1) := by
  subst exs
  have hder : HasDerivAt (fun k1 ↦ (k1 * b2 - k2 * b1) / (a1 * b2 - a2 * b1)) _ k1 :=
    (((hasDerivAt_id' _).mul_const b2).sub_const (k2 * b1)).div_const (a1 * b2 - a2 * b1)
  rw [hder.deriv]
  grind

/-- The relative sensitivity of the reciprocal velocity of InCl and P₄ to the value k2 of feed 2, (k2/xs) ∂xs/∂k2, is 1 − k1·b2/(k1·b2 − k2·b1). -/
theorem relative_sensitivity_of_xs_to_k2 (k1 k2 a1 a2 b1 b2 xs : ℝ) (hk1 : 0 < k1) (hk2 : 0 < k2) (ha1 : 0 < a1) (ha2 : 0 < a2)
    (hb1 : 0 < b1) (hb2 : 0 < b2) (hne : a1 * b2 - a2 * b1 ≠ 0) (hne1 : xs ≠ 0)
    (hne2 : k1 * b2 - k2 * b1 ≠ 0) (exs : xs = (k1 * b2 - k2 * b1) / (a1 * b2 - a2 * b1)) :
    k2 * deriv (fun k2 ↦ (k1 * b2 - k2 * b1) / (a1 * b2 - a2 * b1)) k2 / xs = 1 - k1 * b2 / (k1 * b2 - k2 * b1) := by
  subst exs
  have hder : HasDerivAt (fun k2 ↦ (k1 * b2 - k2 * b1) / (a1 * b2 - a2 * b1)) _ k2 :=
    (((hasDerivAt_id' _).mul_const b1).const_sub (k1 * b2)).div_const (a1 * b2 - a2 * b1)
  rw [hder.deriv]
  grind

/-- The relative sensitivity of the reciprocal velocity of HCl and H₂ to the value k2 of feed 2, (k2/ys) ∂ys/∂k2, is a1·k2/(a1·k2 − a2·k1). -/
theorem relative_sensitivity_of_ys_to_k2 (k1 k2 a1 a2 b1 b2 ys : ℝ) (hk1 : 0 < k1) (hk2 : 0 < k2) (ha1 : 0 < a1) (ha2 : 0 < a2)
    (hb1 : 0 < b1) (hb2 : 0 < b2) (hne : a1 * b2 - a2 * b1 ≠ 0) (hne1 : ys ≠ 0)
    (hne2 : a1 * k2 - a2 * k1 ≠ 0) (eys : ys = (a1 * k2 - a2 * k1) / (a1 * b2 - a2 * b1)) :
    k2 * deriv (fun k2 ↦ (a1 * k2 - a2 * k1) / (a1 * b2 - a2 * b1)) k2 / ys = a1 * k2 / (a1 * k2 - a2 * k1) := by
  subst eys
  have hder : HasDerivAt (fun k2 ↦ (a1 * k2 - a2 * k1) / (a1 * b2 - a2 * b1)) _ k2 :=
    (((hasDerivAt_id' _).const_mul a1).sub_const (a2 * k1)).div_const (a1 * b2 - a2 * b1)
  rw [hder.deriv]
  field_simp

/-- The relative sensitivity of the reciprocal velocity of HCl and H₂ to the value k1 of feed 1, (k1/ys) ∂ys/∂k1, is 1 − a1·k2/(a1·k2 − a2·k1). -/
theorem relative_sensitivity_of_ys_to_k1 (k1 k2 a1 a2 b1 b2 ys : ℝ) (hk1 : 0 < k1) (hk2 : 0 < k2) (ha1 : 0 < a1) (ha2 : 0 < a2)
    (hb1 : 0 < b1) (hb2 : 0 < b2) (hne : a1 * b2 - a2 * b1 ≠ 0) (hne1 : ys ≠ 0)
    (hne2 : a1 * k2 - a2 * k1 ≠ 0) (eys : ys = (a1 * k2 - a2 * k1) / (a1 * b2 - a2 * b1)) :
    k1 * deriv (fun k1 ↦ (a1 * k2 - a2 * k1) / (a1 * b2 - a2 * b1)) k1 / ys = 1 - a1 * k2 / (a1 * k2 - a2 * k1) := by
  subst eys
  have hder : HasDerivAt (fun k1 ↦ (a1 * k2 - a2 * k1) / (a1 * b2 - a2 * b1)) _ k1 :=
    (((hasDerivAt_id' _).const_mul a2).const_sub (a1 * k2)).div_const (a1 * b2 - a2 * b1)
  rw [hder.deriv]
  grind

end RelativeSensitivitiesOfReciprocalMassTransfer
